import Mathlib

/-!
# Hydrogenic determinants for the Li and Be sequences: overlap density and scaled energy

In atomic units, a fixed point nucleus of charge q binds electrons in the configuration 1s²2s (Li sequence) or 1s²2s² (Be sequence). The nonrelativistic trial state is one Slater determinant of hydrogenic orbitals with common scale z > 0. With the scaled radius x = z·r, these are φ₁ = √(z³/π)·exp(−x) and φ₂ = √(z³/(8π))·(1 − x/2)·exp(−x/2). The radial overlap density p12, which enters the exchange integral, is defined by p12 dx = 4πr²φ₁φ₂ dr; its explicit form is a hypothesis below.

The determinant's energy is taken as a·z² − 2a·q·z + b·z: kinetic energy, nuclear attraction and electron repulsion. Here a is the sum of 1/(2n²) over occupied spin orbitals with principal quantum number n (9/8 for Li, 5/4 for Be), and b is the repulsion energy divided by z.
-/

open Real

namespace HydrogenicDeterminantsForTheLiAnd

/-- For x > 0, the derivative of √2·x³·exp(−3x/2)/3 with respect to x equals the 1s–2s radial overlap density p12 = √2·x²·(1 − x/2)·exp(−3x/2). -/
theorem overlap_density_antiderivative (x p12 : ℝ) (hx : 0 < x) (ep12 : p12 = √2 * x ^ 2 * (1 - x / 2) * exp ((-3) * x / 2)) :
    deriv (fun x ↦ √2 * x ^ 3 * exp ((-3) * x / 2) / 3) x = p12 := by
  subst ep12
  have hder : HasDerivAt (fun x ↦ √2 * x ^ 3 * exp ((-3) * x / 2) / 3) _ x :=
    ((((hasDerivAt_id' _).fun_pow 3).const_mul (√2)).fun_mul (((hasDerivAt_id' _).const_mul (-3)).div_const 2).exp).div_const 3
  rw [hder.deriv]
  ring

/-- For positive orbital scale z, nuclear charge q and coefficients a and b, the energy a·z² − 2a·q·z + b·z equals a·(z − q + b/(2a))² − a·(q − b/(2a))². -/
theorem determinant_energy_completed_square (z q a b : ℝ) (hz : 0 < z) (hq : 0 < q) (ha : 0 < a) (hb : 0 < b) :
    a * z ^ 2 - 2 * a * q * z + b * z = a * (z - q + b / (2 * a)) ^ 2 - a * (q - b / (2 * a)) ^ 2 := by
  field_simp
  ring

end HydrogenicDeterminantsForTheLiAnd
